import Mathlib

/-!
# Closure front and floor film in a trench with graded growth inhibition

A trench with vertical, parallel walls and height Hs is filled by cyclic film deposition. An inhibitor, renewed before every cycle, blocks a fraction of the surface sites that rises linearly from zero at the floor to q at the mouth. At height y a surface therefore gains the thickness gs·(1 − q·y/Hs) per cycle, where gs is the growth per cycle without inhibitor. The number of cycles m is treated as continuous.

For the closure front, the height up to which the two wall films have met, wall growth is taken as horizontal and floor growth is left out; m0 is the cycle count at which the wall films meet at the floor. The floor film, of height hs after m cycles, follows the same growth law, taken at its present height.
-/

open Real

namespace ClosureFrontAndFloorFilmIn

/-- The derivative of the closure front height Hs/q·(1 − m0/m) with respect to the cycle count m is Hs·m0/(q·m²). -/
theorem closure_front_advance_per_cycle (m m0 q Hs : ℝ) (hm : 0 < m) (hm0 : 0 < m0) (hq : 0 < q) (hHs : 0 < Hs) :
    deriv (fun m ↦ Hs / q * (1 - m0 / m)) m = Hs * m0 / (q * m ^ 2) := by
  have hder : HasDerivAt (fun m ↦ Hs / q * (1 - m0 / m)) _ m :=
    (((hasDerivAt_const _ m0).fun_div (hasDerivAt_id' _) (by positivity)).const_sub 1).const_mul (Hs / q)
  rw [hder.deriv]
  ring

/-- The floor film height Hs/q·(1 − exp(−q·gs·m/Hs)) satisfies the linear growth law: its derivative with respect to the cycle count m is gs·(1 − q·hs/Hs), where hs is the height reached after m cycles. -/
theorem floor_film_height_satisfies_growth_law (m gs q Hs hs : ℝ) (hm : 0 < m) (hgs : 0 < gs) (hq : 0 < q) (hHs : 0 < Hs)
    (ehs : hs = Hs / q * (1 - exp ((-q) * gs * m / Hs))) :
    deriv (fun m ↦ Hs / q * (1 - exp ((-q) * gs * m / Hs))) m = gs * (1 - q * hs / Hs) := by
  subst ehs
  have hder : HasDerivAt (fun m ↦ Hs / q * (1 - exp ((-q) * gs * m / Hs))) _ m :=
    ((((hasDerivAt_id' _).const_mul ((-q) * gs)).div_const Hs).exp.const_sub 1).const_mul (Hs / q)
  rw [hder.deriv]
  field_simp
  ring

end ClosureFrontAndFloorFilmIn
